import Mathlib

/-!
# Empty-channel potential of a p-channel buried CCD

A buried-channel CCD has a layer of thickness dl and uniform net acceptor density Al on n-type silicon of uniform donor density Ds. qs is the elementary charge, es the silicon permittivity, and tl = es/C_ox, with C_ox the gate insulator's capacitance per area. Uv is the flat-band voltage minus the gate voltage.

The following formulas, from the one-dimensional depletion approximation with an empty channel, are taken as given. With the substrate depleted to depth w below the junction, the potential minimum lies ℓ = Ds·w/Al above the junction, provided 0 < ℓ < dl. Its value relative to the neutral substrate is −ψm, where ψm = qs·Ds·w²·(1 + Ds/Al)/(2·es). The gate condition is Uv = ψm − qs·Al·(dl − ℓ)·[(dl − ℓ)/(2·es) + tl/es]. wU is its solution for w with the positive square root.
-/

open Real

namespace EmptyChannelPotentialOfAP

/-- At the depletion depth w = dl·Al/Ds, where the potential minimum reaches the gate insulator, the gate condition's expression for flat-band voltage minus gate voltage equals qs·Al·dl²·(1 + Al/Ds)/(2·es). -/
theorem gate_voltage_when_channel_reaches_insulator (qs es Al Ds dl tl : ℝ) (hqs : 0 < qs) (hes : 0 < es) (hAl : 0 < Al) (hDs : 0 < Ds)
    (hdl : 0 < dl) (htl : 0 < tl) :
    qs * Ds * (dl * Al / Ds) ^ 2 * (1 + Ds / Al) / (2 * es) - qs * Al * (dl - Ds * (dl * Al / Ds) / Al) * ((dl - Ds * (dl * Al / Ds) / Al) / (2 * es) + tl / es) = qs * Al * dl ^ 2 * (1 + Al / Ds) / (2 * es) := by
  field_simp
  ring

/-- For Uv > 0, the derivative with respect to Uv of ψm (minus the channel potential), with the depletion depth given by the square-root solution of the gate condition, equals (wU + ℓ)/(wU + dl + tl), where ℓ = Ds·wU/Al. -/
theorem channel_potential_response_to_gate_voltage (qs es Al Ds dl tl Uv wU : ℝ) (hqs : 0 < qs) (hes : 0 < es) (hAl : 0 < Al) (hDs : 0 < Ds)
    (hdl : 0 < dl) (htl : 0 < tl) (hUv : 0 < Uv) (hne : wU + dl + tl ≠ 0)
    (ewU : wU = (-(dl + tl)) + √((dl + tl) ^ 2 + dl * (dl + 2 * tl) * Al / Ds + 2 * es * Uv / (qs * Ds))) :
    deriv (fun Uv ↦ qs * Ds * ((-(dl + tl)) + √((dl + tl) ^ 2 + dl * (dl + 2 * tl) * Al / Ds + 2 * es * Uv / (qs * Ds))) ^ 2 * (1 + Ds / Al) / (2 * es)) Uv = (wU + Ds * wU / Al) / (wU + dl + tl) := by
  subst ewU
  have hder : HasDerivAt (fun Uv ↦ qs * Ds * ((-(dl + tl)) + √((dl + tl) ^ 2 + dl * (dl + 2 * tl) * Al / Ds + 2 * es * Uv / (qs * Ds))) ^ 2 * (1 + Ds / Al) / (2 * es)) _ Uv :=
    (((((((((hasDerivAt_id' _).const_mul (2 * es)).div_const (qs * Ds)).const_add ((dl + tl) ^ 2 + dl * (dl + 2 * tl) * Al / Ds)).sqrt (by positivity)).const_add (-(dl + tl))).fun_pow 2).const_mul (qs * Ds)).mul_const (1 + Ds / Al)).div_const (2 * es)
  rw [hder.deriv]
  grind

end EmptyChannelPotentialOfAP
